import Mathlib

/-!
# Thomas–Fermi ions with a kinetic strength: the edge series and a common fit for Cs and Tl

A Thomas–Fermi atom has its kinetic energy multiplied by a strength λ. In the limit of weak ionisation, its scaled potential function is 144g/t³, where t is the radius divided by the ion's edge radius. The function g obeys (D − 3)(D − 4)g = 12g^(3/2), with D = t·d/dt, and is expanded about 1 in powers of τ ∝ t^σ. Here sx is the exponent σ and kk is the order k, taken as any positive real. On the term of order k, D acts as kσ, and the linearised right side contributes the factor 18.

In this limit the first ionisation energy depends on λ but not on nuclear charge, so a common λ means a common energy. The positive numbers x and y are first ionisation energy readings for Tl and Cs. An equal-weight fit takes their mean as the common energy.
-/

open Real

namespace ThomasFermiIonsWithAKinetic

/-- For σ = (7 + √(7² + 24))/2 and k > 0, the factor (kσ − 3)(kσ − 4) − 18, which multiplies the series coefficient of order k, equals (k − 1)[7σk + 6(k + 1)]. -/
theorem edge_series_recursion_factor_factorises (kk sx : ℝ) (hkk : 0 < kk) (esx : sx = (7 + √(7 ^ 2 + 24)) / 2) :
    (kk * sx - 3) * (kk * sx - 4) - 18 = (kk - 1) * (7 * sx * kk + 6 * (kk + 1)) := by
  subst esx
  grind

/-- The squared deviations of the two ionisation energy readings from their mean add up to half the square of their difference. -/
theorem squared_residuals_about_mean_eq_half_squared_difference (y x : ℝ) (hy : 0 < y) (hx : 0 < x) :
    (x - (x + y) / 2) ^ 2 + (y - (x + y) / 2) ^ 2 = (x - y) ^ 2 / 2 := by
  ring

end ThomasFermiIonsWithAKinetic
